import Mathlib

/-!
# Levels and fine structure in the Fues–Simons potential with j-dependent strengths

An electron moves outside a spherical core of charge Q in the potential −Q/r + B/r² (atomic units). The strength B depends on the channel, given by orbital and total angular momenta l and j: ba is B for j = l+1/2, bb for j = l−1/2. The operator L·S has eigenvalues [j(j+1) − l(l+1) − 3/4]/2.

The radial function u (r times the radial wavefunction) obeys the Coulomb equation with effective angular momentum lam, where lam(lam+1) = l(l+1) + 2B; p is a trial exponent, u ∝ r^p, near the origin. Taking u ∝ r^(lam+1) there gives levels E = −Q²/(2ν²), where ν is lam+1 plus the number of radial nodes.

The binding energy of a channel's lowest level is y. A doublet (j = l±1/2, equal node number) has effective quantum numbers ν₊ and ν₋; nu is their mean and z = (ν₊−ν₋)/(2·nu).
-/

open Real

namespace LevelsAndFineStructureInThe

/-- For positive l, ba and bb, the weighted average strength [(l+1)·ba + l·bb]/(2l+1) plus 2(ba − bb)/(2l+1) times the eigenvalue of L·S for j = l+1/2 equals ba. -/
theorem average_plus_spin_orbit_gives_upper_j_strength (l ba bb : ℝ) (hl : 0 < l) (hba : 0 < ba) (hbb : 0 < bb) :
    ((l + 1) * ba + l * bb) / (2 * l + 1) + 2 * (ba - bb) / (2 * l + 1) * ((l + 1 / 2) * (l + 3 / 2) - l * (l + 1) - 3 / 4) / 2 = ba := by
  field_simp
  ring

/-- For positive l, ba and bb, the weighted average strength [(l+1)·ba + l·bb]/(2l+1) plus 2(ba − bb)/(2l+1) times the eigenvalue of L·S for j = l−1/2 equals bb. -/
theorem average_plus_spin_orbit_gives_lower_j_strength (l ba bb : ℝ) (hl : 0 < l) (hba : 0 < ba) (hbb : 0 < bb) :
    ((l + 1) * ba + l * bb) / (2 * l + 1) + 2 * (ba - bb) / (2 * l + 1) * ((l - 1 / 2) * (l + 1 / 2) - l * (l + 1) - 3 / 4) / 2 = bb := by
  field_simp
  ring

/-- For positive lam and p, the indicial polynomial p(p−1) − lam(lam+1) of the radial equation at the origin factorises as (p − lam − 1)(p + lam). -/
theorem indicial_polynomial_factorises (lam p : ℝ) (hlam : 0 < lam) (hp : 0 < p) :
    p * (p - 1) - lam * (lam + 1) = (p - lam - 1) * (p + lam) := by
  ring

/-- For positive Q and y, with ν₀ = Q/√(2y) the effective quantum number of the lowest level, the next level's binding energy Q²/[2(ν₀+1)²] equals y/[1 + √(2y)/Q]². -/
theorem next_binding_energy_from_lowest (Q y : ℝ) (hQ : 0 < Q) (hy : 0 < y) :
    Q ^ 2 / (2 * (Q / √(2 * y) + 1) ^ 2) = y / (1 + √(2 * y) / Q) ^ 2 := by
  grind

/-- For positive Q, nu and z with z ≠ 1, and ν± = nu·(1 ± z), the doublet splitting (Q²/2)(1/ν₋² − 1/ν₊²) equals Q²(ν₊ − ν₋)/[nu³(1 − z²)²], where ν₊ − ν₋ = 2·nu·z. -/
theorem doublet_splitting_closed_form (Q nu z : ℝ) (hQ : 0 < Q) (hnu : 0 < nu) (hz : 0 < z) (hne : (nu * (1 - z)) ^ 2 ≠ 0)
    (hne1 : nu ^ 3 * (1 - z ^ 2) ^ 2 ≠ 0) :
    Q ^ 2 / 2 * (1 / (nu * (1 - z)) ^ 2 - 1 / (nu * (1 + z)) ^ 2) = Q ^ 2 * (2 * nu * z) / (nu ^ 3 * (1 - z ^ 2) ^ 2) := by
  grind

end LevelsAndFineStructureInThe
